import Mathlib

/-!
# Recess of a confined copper pad caused by grain growth

An initially stress-free, isotropic copper pad sits in a rigid cavity with frictionless walls and a free top. Grain growth removes boundary excess volume, so the surface sinks. Atoms are conserved, no voids form, and strains are small.

The grains' mean intercept lengths are a before and b after growth; v is the constant excess volume per boundary area. At mean intercept L, the stress-free volume is the perfect-crystal volume divided by 1−2v/L. The removed volume fraction, to first order in v, is q = 2v(1/a−1/b).

Y is Young's modulus, nu Poisson's ratio, κ = Y/(3(1−2nu)) the bulk modulus and G = Y/(2(1+nu)) the shear modulus. Under equal biaxial lateral tension σ, the sinking per pad thickness is q−2σ/(3κ). Without plastic flow, σ is σ₀ = Yq/(3(1−nu)) and the sinking per thickness is fq, with elastic factor f = (1+nu)/(3(1−nu)).
-/

open Real

namespace RecessOfAConfinedCopperPad

/-- The volume fraction removed by stress-free grain growth, 1 − (1 − 2v/a)/(1 − 2v/b), equals 2v(1/a − 1/b) divided by 1 − 2v/b. -/
theorem removed_volume_fraction_eq (a b v : ℝ) (ha : 0 < a) (hb : 0 < b) (hv : 0 < v) (hne : 1 - 2 * v / b ≠ 0) :
    1 - (1 - 2 * v / a) / (1 - 2 * v / b) = 2 * v * (1 / a - 1 / b) / (1 - 2 * v / b) := by
  grind

/-- The derivative of the removed volume fraction with respect to the excess volume per boundary area v, taken at v = 0, is 2(1/a − 1/b). -/
theorem deriv_removed_volume_fraction_at_zero_excess_volume (a b : ℝ) (ha : 0 < a) (hb : 0 < b) (hne : 1 - 2 * 0 / b ≠ 0) :
    deriv (fun v ↦ 1 - (1 - 2 * v / a) / (1 - 2 * v / b)) 0 = 2 * (1 / a - 1 / b) := by
  have hder : HasDerivAt (fun v ↦ 1 - (1 - 2 * v / a) / (1 - 2 * v / b)) _ 0 :=
    (((((hasDerivAt_id' _).const_mul 2).div_const a).const_sub 1).fun_div ((((hasDerivAt_id' _).const_mul 2).div_const b).const_sub 1) (by positivity)).const_sub 1
  rw [hder.deriv]
  ring

/-- The ratio κ/(κ + 4G/3) of the bulk and shear moduli equals the elastic factor f = (1 + nu)/(3(1 − nu)). -/
theorem elastic_factor_from_bulk_and_shear_moduli (Y nu : ℝ) (hY : 0 < Y) (hnu : 0 < nu)
    (hne : Y / (3 * (1 - 2 * nu)) + 4 * (Y / (2 * (1 + nu))) / 3 ≠ 0)
    (hne1 : 3 * (1 - 2 * nu) ≠ 0) (hne2 : 3 * (1 - nu) ≠ 0) :
    Y / (3 * (1 - 2 * nu)) / (Y / (3 * (1 - 2 * nu)) + 4 * (Y / (2 * (1 + nu))) / 3) = (1 + nu) / (3 * (1 - nu)) := by
  grind

/-- The product 2Gfq equals the lateral stress without plastic flow, σ₀ = Yq/(3(1 − nu)). -/
theorem elastic_lateral_stress_from_shear_modulus (q Y nu : ℝ) (hq : 0 < q) (hY : 0 < Y) (hnu : 0 < nu) (hne : 3 * (1 - nu) ≠ 0) :
    2 * (Y / (2 * (1 + nu))) * q * (1 + nu) / (3 * (1 - nu)) = Y * q / (3 * (1 - nu)) := by
  field_simp

/-- At the unrelaxed lateral stress σ = σ₀, the sinking per pad thickness q − 2σ/(3κ) equals the elastic value q(1 + nu)/(3(1 − nu)). -/
theorem sinking_at_unrelaxed_stress_eq_elastic_sinking (q Y nu : ℝ) (hq : 0 < q) (hY : 0 < Y) (hnu : 0 < nu)
    (hne : 3 * (Y / (3 * (1 - 2 * nu))) ≠ 0) (hne1 : 3 * (1 - nu) ≠ 0)
    (hne2 : 3 * (1 - 2 * nu) ≠ 0) :
    q - 2 * (Y * q / (3 * (1 - nu))) / (3 * (Y / (3 * (1 - 2 * nu)))) = q * (1 + nu) / (3 * (1 - nu)) := by
  grind

end RecessOfAConfinedCopperPad
